import Mathlib

/-!
# DRAM retention time and the duty cycle of the bitline

A DRAM cell of constant capacitance leaks charge at one constant rate while its bitline rests at the precharge level (static state), and at a higher one while it is driven opposite to the stored level (dynamic state). The datum is lost once a fixed critical charge has leaked away. The retention times for a permanently dynamic and a permanently static bitline are a and b. Charge balance gives the harmonic law 1/t = d/a + (1 − d)/b for the retention time t, where d is the fraction of time until failure spent in the dynamic state. The theorems are algebraic identities around this law, with all variables positive. In the first two, d is instead the nominal duty cycle of a periodic schedule, u the time since the write, and v the excess of the accumulated dynamic time over d·u.
-/

open Real

namespace DramRetentionTimeAndTheDuty

/-- After a time d·u + v in the dynamic state and u − d·u − v in the static state, the lost fraction of the critical charge equals the uniform part u·(d/a + (1 − d)/b) plus the remainder (1/a − 1/b)·v. -/
theorem lost_charge_fraction_eq_uniform_part_add_remainder (a b u v d : ℝ) (ha : 0 < a) (hb : 0 < b) (hu : 0 < u) (hv : 0 < v) (hd : 0 < d) :
    (d * u + v) / a + (u - d * u - v) / b = u * (d / a + (1 - d) / b) + (1 / a - 1 / b) * v := by
  ring

/-- For the harmonic time tₕ = 1/(d/a + (1 − d)/b) at the nominal duty cycle d, the product d·(1/a − 1/b)·tₕ equals 1 − tₕ/b. -/
theorem duty_cycle_mul_rate_difference_mul_harmonic_time (a b d : ℝ) (ha : 0 < a) (hb : 0 < b) (hd : 0 < d) (hne : d / a + (1 - d) / b ≠ 0)
    (hne1 : b * (d / a + (1 - d) / b) ≠ 0) :
    d * (1 / a - 1 / b) / (d / a + (1 - d) / b) = 1 - 1 / (b * (d / a + (1 - d) / b)) := by
  grind

/-- The retention time given by the harmonic law equals b/(1 + (k − 1)·d), where k = b/a is the ratio of the static to the dynamic retention time. -/
theorem retention_time_in_terms_of_static_to_dynamic_ratio (a b d : ℝ) (ha : 0 < a) (hb : 0 < b) (hd : 0 < d) (hne : d / a + (1 - d) / b ≠ 0)
    (hne1 : 1 + (b / a - 1) * d ≠ 0) :
    1 / (d / a + (1 - d) / b) = b / (1 + (b / a - 1) * d) := by
  field_simp
  ring

/-- With t given by the harmonic law, the share d·t/a of the critical charge lost in the dynamic state equals k·d/(1 + (k − 1)·d), where k = b/a. -/
theorem dynamic_charge_share_in_terms_of_static_to_dynamic_ratio (a b d : ℝ) (ha : 0 < a) (hb : 0 < b) (hd : 0 < d) (hne : a * (d / a + (1 - d) / b) ≠ 0)
    (hne1 : 1 + (b / a - 1) * d ≠ 0) :
    d / (a * (d / a + (1 - d) / b)) = b / a * d / (1 + (b / a - 1) * d) := by
  field_simp
  ring

/-- The weighted arithmetic mean d·a + (1 − d)·b of the dynamic and static retention times, multiplied by 1/t from the harmonic law, equals 1 + d·(1 − d)·(k − 1)²/k, where k = b/a. -/
theorem ratio_of_arithmetic_mean_to_retention_time (a b d : ℝ) (ha : 0 < a) (hb : 0 < b) (hd : 0 < d) :
    (d * a + (1 - d) * b) * (d / a + (1 - d) / b) = 1 + d * (1 - d) * (b / a - 1) ^ 2 / (b / a) := by
  field_simp
  ring

end DramRetentionTimeAndTheDuty
